import Mathlib

/-!
# The critical amorphous nucleus in a defective crystal

Part of a defective crystal turns amorphous at fixed temperature and pressure. Both phases have the same composition and ns atoms per unit volume; no elastic energy arises. The crystal holds cs uniformly spread defects per atom, each of formation energy Es; their energies add, their entropy is neglected, and they do not anneal. The amorphous phase exceeds the perfect crystal in free energy by ga per atom, so the driving force per atom is dg = cs·Es − ga. The sharp, isotropic interface has free energy gs per unit area. An amorphous sphere of radius r changes the Gibbs free energy by ΔG(r) = −4π·ns·dg·r³/3 + 4π·gs·r². For dg > 0, rs = 2·gs/(ns·dg) is the critical radius, Gs = 16π·gs³/(3·ns²·dg²) the nucleation barrier, Ncs = 32π·gs³/(3·ns²·dg³) the number of atoms in the critical nucleus, and x = r/rs the reduced radius.
-/

open Real

namespace TheCriticalAmorphousNucleusInA

/-- For a positive driving force, the volume and interface terms of an amorphous sphere of the critical radius rs add up to the barrier Gs = 16π·gs³/(3·ns²·dg²). -/
theorem free_energy_at_critical_radius_eq_barrier (gs ns dg Gs rs : ℝ) (hgs : 0 < gs) (hns : 0 < ns) (hdg : 0 < dg)
    (eGs : Gs = 16 * π * gs ^ 3 / (3 * ns ^ 2 * dg ^ 2)) (ers : rs = 2 * gs / (ns * dg)) :
    (-4) * π * ns * dg * rs ^ 3 / 3 + 4 * π * gs * rs ^ 2 = Gs := by
  subst ers eGs
  field_simp
  ring

/-- For a positive driving force, an amorphous sphere of radius x·rs with x > 0 changes the free energy by Gs·(1 − (1 − x)²·(1 + 2x)). -/
theorem free_energy_in_reduced_radius (gs ns dg x Gs rs : ℝ) (hgs : 0 < gs) (hns : 0 < ns) (hdg : 0 < dg) (hx : 0 < x)
    (eGs : Gs = 16 * π * gs ^ 3 / (3 * ns ^ 2 * dg ^ 2)) (ers : rs = 2 * gs / (ns * dg)) :
    (-4) * π * ns * dg * (x * rs) ^ 3 / 3 + 4 * π * gs * (x * rs) ^ 2 = Gs * (1 - (1 - x) ^ 2 * (1 + 2 * x)) := by
  subst ers eGs
  field_simp
  ring

/-- For a positive driving force, a sphere of the critical radius rs with ns atoms per unit volume contains Ncs = 32π·gs³/(3·ns²·dg³) atoms. -/
theorem number_of_atoms_in_critical_nucleus (gs ns dg Ncs rs : ℝ) (hgs : 0 < gs) (hns : 0 < ns) (hdg : 0 < dg)
    (eNcs : Ncs = 32 * π * gs ^ 3 / (3 * ns ^ 2 * dg ^ 3)) (ers : rs = 2 * gs / (ns * dg)) :
    4 * π * ns * rs ^ 3 / 3 = Ncs := by
  subst ers eNcs
  field_simp
  ring

/-- For a positive driving force, the free energy change at the critical radius is half the product of the number of atoms Ncs in the critical nucleus and the driving force per atom dg. -/
theorem barrier_eq_half_atom_number_times_driving_force (gs ns dg Ncs rs : ℝ) (hgs : 0 < gs) (hns : 0 < ns) (hdg : 0 < dg)
    (eNcs : Ncs = 32 * π * gs ^ 3 / (3 * ns ^ 2 * dg ^ 3)) (ers : rs = 2 * gs / (ns * dg)) :
    (-4) * π * ns * dg * rs ^ 3 / 3 + 4 * π * gs * rs ^ 2 = Ncs * dg / 2 := by
  subst ers eNcs
  field_simp
  ring

/-- Where cs·Es ≠ ga, the derivative of the barrier expression 16π·gs³/(3·ns²·(cs·Es − ga)²) with respect to the defect concentration cs is −Es times 32π·gs³/(3·ns²·(cs·Es − ga)³). For cs·Es > ga, this last factor is the number of atoms in the critical nucleus. -/
theorem barrier_derivative_wrt_defect_concentration (gs ns Es ga cs : ℝ) (hgs : 0 < gs) (hns : 0 < ns) (hEs : 0 < Es) (hga : 0 < ga)
    (hcs : 0 < cs) (hne : 3 * ns ^ 2 * (cs * Es - ga) ^ 2 ≠ 0)
    (hne1 : 3 * ns ^ 2 * (cs * Es - ga) ^ 3 ≠ 0) :
    deriv (fun cs ↦ 16 * π * gs ^ 3 / (3 * ns ^ 2 * (cs * Es - ga) ^ 2)) cs = (-Es) * (32 * π * gs ^ 3 / (3 * ns ^ 2 * (cs * Es - ga) ^ 3)) := by
  have hder : HasDerivAt (fun cs ↦ 16 * π * gs ^ 3 / (3 * ns ^ 2 * (cs * Es - ga) ^ 2)) _ cs :=
    (hasDerivAt_const _ (16 * π * gs ^ 3)).fun_div (((((hasDerivAt_id' _).mul_const Es).sub_const ga).fun_pow 2).const_mul (3 * ns ^ 2)) hne
  rw [hder.deriv]
  grind

end TheCriticalAmorphousNucleusInA
